import Mathlib

/-!
# Inverse-temperature slopes for a saturated monomer–dimer chloride vapour

A model solid MCl₃ of unit activity is in equilibrium with an ideal vapour of monomer MCl₃ and dimer M₂Cl₆. The sublimation enthalpies, ΔH₁ per mole of monomer and ΔH₂ per mole of dimer, are taken as constant. The integrated van 't Hoff equation then gives the partial pressures p₁ = a·exp(−h1·x) and p₂ = b·exp(−h2·x), which the theorems take as given. Here x = 1/T is the inverse temperature, a and b are constant pressure prefactors, h1 = ΔH₁/R and h2 = ΔH₂/R, with R the gas constant; x, a, b, h1 and h2 are all positive. The dimerisation constant is K₂ = p₂/p₁², and the total chloride pressure is p₁ + p₂. The metal-carrying capacity is p₁ + 2p₂, since a dimer holds two metal atoms. All derivatives are with respect to x, and log is the natural logarithm.
-/

open Real

namespace InverseTemperatureSlopesForASaturated

/-- The derivative of ln K₂ = ln(p₂/p₁²) with respect to x = 1/T is −(h2 − 2·h1), that is, −(ΔH₂ − 2ΔH₁)/R. -/
theorem log_dimerisation_constant_slope_in_inverse_temperature (x a b h1 h2 : ℝ) (hx : 0 < x) (ha : 0 < a) (hb : 0 < b) (hh1 : 0 < h1) (hh2 : 0 < h2) :
    deriv (fun x ↦ log (b * exp ((-h2) * x) / (a * exp ((-h1) * x)) ^ 2)) x = -(h2 - 2 * h1) := by
  have hder : HasDerivAt (fun x ↦ log (b * exp ((-h2) * x) / (a * exp ((-h1) * x)) ^ 2)) _ x :=
    ((((hasDerivAt_id' _).const_mul (-h2)).exp.const_mul b).fun_div ((((hasDerivAt_id' _).const_mul (-h1)).exp.const_mul a).fun_pow 2) (by positivity)).log (by positivity)
  rw [hder.deriv]
  field_simp
  ring

/-- The derivative of the logarithm of the total chloride pressure p₁ + p₂ with respect to x = 1/T is −(h1·p₁ + h2·p₂)/(p₁ + p₂). This is minus the mean of ΔH₁/R and ΔH₂/R weighted by the partial pressures p₁ and p₂. -/
theorem log_total_chloride_pressure_slope_in_inverse_temperature (x a b h1 h2 : ℝ) (hx : 0 < x) (ha : 0 < a) (hb : 0 < b) (hh1 : 0 < h1) (hh2 : 0 < h2) :
    deriv (fun x ↦ log (a * exp ((-h1) * x) + b * exp ((-h2) * x))) x = (-(h1 * a * exp ((-h1) * x) + h2 * b * exp ((-h2) * x))) / (a * exp ((-h1) * x) + b * exp ((-h2) * x)) := by
  have hder : HasDerivAt (fun x ↦ log (a * exp ((-h1) * x) + b * exp ((-h2) * x))) _ x :=
    ((((hasDerivAt_id' _).const_mul (-h1)).exp.const_mul a).fun_add (((hasDerivAt_id' _).const_mul (-h2)).exp.const_mul b)).log (by positivity)
  rw [hder.deriv]
  ring

/-- The derivative of the logarithm of the metal-carrying capacity p₁ + 2p₂ with respect to x = 1/T is −(h1·p₁ + 2·h2·p₂)/(p₁ + 2p₂). This is minus the mean of ΔH₁/R and ΔH₂/R weighted by p₁ and 2p₂. -/
theorem log_metal_capacity_slope_in_inverse_temperature (x a b h1 h2 : ℝ) (hx : 0 < x) (ha : 0 < a) (hb : 0 < b) (hh1 : 0 < h1) (hh2 : 0 < h2) :
    deriv (fun x ↦ log (a * exp ((-h1) * x) + 2 * b * exp ((-h2) * x))) x = (-(h1 * a * exp ((-h1) * x) + 2 * h2 * b * exp ((-h2) * x))) / (a * exp ((-h1) * x) + 2 * b * exp ((-h2) * x)) := by
  have hder : HasDerivAt (fun x ↦ log (a * exp ((-h1) * x) + 2 * b * exp ((-h2) * x))) _ x :=
    ((((hasDerivAt_id' _).const_mul (-h1)).exp.const_mul a).fun_add (((hasDerivAt_id' _).const_mul (-h2)).exp.const_mul (2 * b))).log (by positivity)
  rw [hder.deriv]
  ring

end InverseTemperatureSlopesForASaturated
